import Mathlib

/-!
# Single-oscillator dispersion below the absorption threshold and in an alloy

The refractive index n of a linear, isotropic, non-magnetic, passive medium is considered at photon energies E below its electronic absorption threshold. There n² − 1 is proportional to an average of 1/(1 − us) over the absorption spectrum, where u = E² and s = 1/E'² for absorption at photon energy E'. The mean of s in this average is s0 = 1/E₀², which defines the oscillator energy E₀.

In the single-oscillator form, n² − 1 = E_d E₀/(E₀² − E²), with dispersion energy E_d. Its static value, at E = 0, is E_d/E₀. For an alloy of end members a and b, w is the fraction of b, ea and eb are the oscillator energies of the end members, and ma and mb are their static values of n² − 1. The alloy's E₀ and E_d are both assumed to be linear in w.
-/

open Real

namespace SingleOscillatorDispersionBelowTheAbsorption

/-- The factor 1/(1 − us) minus its tangent in s at s0 equals u²(s − s0)²/((1 − us)(1 − us0)²). -/
theorem dispersion_factor_sub_tangent_at_s0 (u s s0 : ℝ) (hu : 0 < u) (hs : 0 < s) (hs0 : 0 < s0) (hne : 1 - u * s ≠ 0)
    (hne1 : 1 - u * s0 ≠ 0) (hne2 : (1 - u * s0) ^ 2 ≠ 0)
    (hne3 : (1 - u * s) * (1 - u * s0) ^ 2 ≠ 0) :
    1 / (1 - u * s) - 1 / (1 - u * s0) - u * (s - s0) / (1 - u * s0) ^ 2 = u ^ 2 * (s - s0) ^ 2 / ((1 - u * s) * (1 - u * s0) ^ 2) := by
  field_simp
  ring

/-- The static n² − 1 of the alloy, computed from the interpolated oscillator and dispersion energies, minus the linear interpolation between ma and mb equals w(1 − w)(ea − eb)(ma − mb) divided by the alloy's oscillator energy. -/
theorem alloy_static_index_sq_sub_one_deviation_from_linear (ea eb ma mb w : ℝ) (hea : 0 < ea) (heb : 0 < eb) (hma : 0 < ma) (hmb : 0 < mb)
    (hw : 0 < w) (hne : (1 - w) * ea + w * eb ≠ 0) :
    ((1 - w) * ea * ma + w * eb * mb) / ((1 - w) * ea + w * eb) - ((1 - w) * ma + w * mb) = w * (1 - w) * (ea - eb) * (ma - mb) / ((1 - w) * ea + w * eb) := by
  field_simp
  ring

end SingleOscillatorDispersionBelowTheAbsorption
